import Mathlib

/-!
# Field enhancement at a rounded floating-gate edge: cylindrical and spherical flux laws

A long floating-gate edge is modelled as a cylindrical sector of radius r, covered concentrically by a homogeneous, charge-free dielectric of thickness t, with the control gate at radius r + t. Both gates are equipotentials, and V > 0 is the floating-gate potential minus the control-gate potential. The field is assumed radial and dependent only on rho, the distance from the axis.

Gauss's law gives the cylindrical field V/(rho·log(1 + t/r)), where log is the natural logarithm. The spherical flux law, wrong for this edge, gives the inverse-square field Esph = V·r·(r + t)/(t·rho²) at the same voltage.

With x = t/r, the enhancement factor (field at the floating-gate surface divided by the planar field V/t) is x/log(1 + x) for the cylindrical field and 1 + x for the spherical one.
-/

open Real

namespace FieldEnhancementAtARoundedFloating

/-- For the inverse-square field, radius times field at r + t divided by radius times field at r equals r/(r + t). This is the ratio of the flux leaving the outer curved face of the sector to the flux entering the inner one. -/
theorem inverse_square_field_flux_ratio (r t V : ℝ) (hr : 0 < r) (ht : 0 < t) (hV : 0 < V) :
    (r + t) * (V * r * (r + t) / (t * (r + t) ^ 2)) / (r * (V * r * (r + t) / (t * r ^ 2))) = r / (r + t) := by
  field_simp

/-- The cylindrical divergence of the inverse-square field, (1/rho)·d(rho·Esph)/d(rho), equals −Esph/rho. -/
theorem inverse_square_field_cylindrical_divergence (r t V rho Esph : ℝ) (hr : 0 < r) (ht : 0 < t) (hV : 0 < V) (hrho : 0 < rho)
    (eEsph : Esph = V * r * (r + t) / (t * rho ^ 2)) :
    deriv (fun rho ↦ rho * (V * r * (r + t) / (t * rho ^ 2))) rho / rho = (-Esph) / rho := by
  subst eEsph
  have hder : HasDerivAt (fun rho ↦ rho * (V * r * (r + t) / (t * rho ^ 2))) _ rho :=
    (hasDerivAt_id' _).fun_mul ((hasDerivAt_const _ (V * r * (r + t))).fun_div (((hasDerivAt_id' _).fun_pow 2).const_mul t) (by positivity))
  rw [hder.deriv]
  field_simp
  ring

/-- The product of rho and the cylindrical field V/(rho·log(1 + t/r)) has zero derivative with respect to rho. -/
theorem radius_times_cylindrical_field_deriv_eq_zero (r t V rho : ℝ) (hr : 0 < r) (ht : 0 < t) (hV : 0 < V) (hrho : 0 < rho)
    (hne : rho * log (1 + t / r) ≠ 0) :
    deriv (fun rho ↦ rho * (V / (rho * log (1 + t / r)))) rho = 0 := by
  have hder : HasDerivAt (fun rho ↦ rho * (V / (rho * log (1 + t / r)))) _ rho :=
    (hasDerivAt_id' _).fun_mul ((hasDerivAt_const _ V).fun_div ((hasDerivAt_id' _).mul_const (log (1 + t / r))) hne)
  rw [hder.deriv]
  field_simp
  ring

/-- For x > 0, the ratio (1 + x)·log(1 + x)/x of the spherical to the cylindrical enhancement factor has derivative (x − log(1 + x))/x² with respect to x. -/
theorem spherical_to_cylindrical_enhancement_ratio_deriv (x : ℝ) (hx : 0 < x) :
    deriv (fun x ↦ (1 + x) * log (1 + x) / x) x = (x - log (1 + x)) / x ^ 2 := by
  have hder : HasDerivAt (fun x ↦ (1 + x) * log (1 + x) / x) _ x :=
    (((hasDerivAt_id' _).const_add 1).fun_mul (((hasDerivAt_id' _).const_add 1).log (by positivity))).fun_div (hasDerivAt_id' _) (by positivity)
  rw [hder.deriv]
  field_simp
  ring

/-- For x > 0, the cylindrical enhancement factor x/log(1 + x) has derivative (log(1 + x) − x/(1 + x))/(log(1 + x))² with respect to x. -/
theorem cylindrical_enhancement_factor_deriv (x : ℝ) (hx : 0 < x) (hne : log (1 + x) ≠ 0) (hne1 : (log (1 + x)) ^ 2 ≠ 0) :
    deriv (fun x ↦ x / log (1 + x)) x = (log (1 + x) - x / (1 + x)) / (log (1 + x)) ^ 2 := by
  have hder : HasDerivAt (fun x ↦ x / log (1 + x)) _ x :=
    (hasDerivAt_id' _).fun_div (((hasDerivAt_id' _).const_add 1).log (by positivity)) hne
  rw [hder.deriv]
  ring

end FieldEnhancementAtARoundedFloating
